import Mathlib

/-!
# Finite-size corrections for charges with frozen ionic polarisation

A localised charge q sits in a periodic supercell whose ions were relaxed for a charge p and then frozen; the electrons adjust fully. The host is a homogeneous, isotropic, linear dielectric with relative constants ks (static) and ki (high-frequency, ions clamped). Charges count elementary charges, and their shape is always the same. The frozen ions act as the charge pol = −p(1 − ki/ks).

The finite-size correction is the energy of the isolated system minus that of the cell. S is this difference for an unscreened unit charge, so a charge Q in a medium of constant ε has the correction S·Q²/ε. The correction is called full as electronically screened part plus ionic restoring part, and cor as a three-term formula.

In the first theorem, T is the longitudinal field whose sources are the localised and ionic charge, X the electronic susceptibility, and the vacuum permittivity is 1.
-/

open Real

namespace FiniteSizeCorrectionsForChargesWith

/-- For the electronic polarisation XT/(1 + X), the field energy density and the electronic polarisation energy density add up to T²/(2(1 + X)). -/
theorem energy_density_at_induced_electronic_polarisation (T X : ℝ) (hT : 0 < T) (hX : 0 < X) :
    (T - X * T / (1 + X)) ^ 2 / 2 + (X * T / (1 + X)) ^ 2 / (2 * X) = T ^ 2 / (2 * (1 + X)) := by
  field_simp
  ring

/-- The sum of the electronically screened part and the ionic restoring part equals the correction for p screened by ks, minus that for p + pol screened by ki, plus that for q + pol screened by ki. -/
theorem correction_eq_three_term_formula (S ks ki q p pol cor full : ℝ) (hS : 0 < S) (hks : 0 < ks) (hki : 0 < ki)
    (hne : ks - ki ≠ 0) (epol : pol = (-p) * (1 - ki / ks))
    (ecor : cor = S * p ^ 2 / ks - S * (p + pol) ^ 2 / ki + S * (q + pol) ^ 2 / ki)
    (efull : full = S * ((q + pol) ^ 2 / ki + pol ^ 2 / (ks - ki))) :
    full = cor := by
  subst efull ecor epol
  field_simp
  ring

/-- Minus the derivative of the finite-size correction with respect to q, at fixed p, is −2 times the correction for the charge q + pol screened by ki, divided by q + pol, where q + pol is nonzero. -/
theorem neg_deriv_correction_eq_level_correction (S ks ki q p pol : ℝ) (hS : 0 < S) (hks : 0 < ks) (hki : 0 < ki) (hne : ks - ki ≠ 0)
    (hne1 : q + pol ≠ 0) (epol : pol = (-p) * (1 - ki / ks)) :
    -deriv (fun q ↦ S * ((q + (-p) * (1 - ki / ks)) ^ 2 / ki + ((-p) * (1 - ki / ks)) ^ 2 / (ks - ki))) q = (-2) * (S * (q + pol) ^ 2 / ki) / (q + pol) := by
  subst epol
  have hder : HasDerivAt (fun q ↦ S * ((q + (-p) * (1 - ki / ks)) ^ 2 / ki + ((-p) * (1 - ki / ks)) ^ 2 / (ks - ki))) _ q :=
    (((((hasDerivAt_id' _).add_const ((-p) * (1 - ki / ks))).fun_pow 2).div_const ki).add_const (((-p) * (1 - ki / ks)) ^ 2 / (ks - ki))).const_mul S
  rw [hder.deriv]
  grind

/-- For q = 0 in ions relaxed for the charge p, the finite-size correction is S·p²(1/ki − 1/ks). -/
theorem correction_of_neutral_state_in_frozen_ions (S ks ki p : ℝ) (hS : 0 < S) (hks : 0 < ks) (hki : 0 < ki) (hne : ks - ki ≠ 0) :
    S * ((0 + (-p) * (1 - ki / ks)) ^ 2 / ki + ((-p) * (1 - ki / ks)) ^ 2 / (ks - ki)) = S * p ^ 2 * (1 / ki - 1 / ks) := by
  field_simp
  ring

/-- In ions relaxed for p = 1, the finite-size correction for q = 1 minus that for q = 0 is S(2/ks − 1/ki). -/
theorem correction_difference_between_hole_and_neutral_state (S ks ki : ℝ) (hS : 0 < S) (hks : 0 < ks) (hki : 0 < ki) (hne : ks - ki ≠ 0) :
    S * ((1 + (-1) * (1 - ki / ks)) ^ 2 / ki + ((-1) * (1 - ki / ks)) ^ 2 / (ks - ki)) - S * ((0 + (-1) * (1 - ki / ks)) ^ 2 / ki + ((-1) * (1 - ki / ks)) ^ 2 / (ks - ki)) = S * (2 / ks - 1 / ki) := by
  field_simp
  ring

end FiniteSizeCorrectionsForChargesWith
